import Mathlib

/-!
# Pitch-dependent image shift and target-to-device offset from coma

A lens images a line grating illuminated coherently on axis. L is the wavelength, n the image-side numerical aperture, and P and Q are pitches at the wafer (target and device when both appear). Order m crosses the pupil at normalized coordinate u = mρ, where ρ = L/(P·n); r stands for ρ. The wavefront error, an added optical path, is z(3u³ − 2u) for coma and T·u for tilt, with positive lengths z and T. As a premise, an odd wavefront error W translates the three-beam image (orders 0, ±1) by −(P/L)·W(ρ). For equal lines and spaces, three beams form the image when 1/3 < ρ ≤ 1. For 1/5 < ρ ≤ 1/3, orders ±3 also pass, and the edges at intensity 1/4 move, to first order in z, by the mean shift of the ±1 and ±3 fringes.
-/

open Real

namespace PitchDependentImageShiftAndTarget

/-- For coma, the three-beam shift −(P/L)·z(3ρ³ − 2ρ), with ρ = L/(P·n), equals −(z/n)(3ρ² − 2). -/
theorem three_beam_shift_from_coma (L n P z : ℝ) (hL : 0 < L) (hn : 0 < n) (hP : 0 < P) (hz : 0 < z) :
    (-(P / L)) * (z * (3 * (L / (P * n)) ^ 3 - 2 * (L / (P * n)))) = (-(z / n)) * (3 * (L / (P * n)) ^ 2 - 2) := by
  field_simp

/-- For a wavefront tilt, the three-beam shift −(P/L)·Tρ equals −T/n, whatever the pitch. -/
theorem tilt_shift_independent_of_pitch (L n P T : ℝ) (hL : 0 < L) (hn : 0 < n) (hP : 0 < P) (hT : 0 < T) :
    (-(P / L)) * (T * (L / (P * n))) = (-T) / n := by
  field_simp

/-- With coma and tilt together, the three-beam shift of a target of pitch P minus that of a device of pitch Q is (3zL²/n³)(1/Q² − 1/P²), which does not contain the tilt T. -/
theorem target_device_offset_independent_of_tilt (L n P Q z T : ℝ) (hL : 0 < L) (hn : 0 < n) (hP : 0 < P) (hQ : 0 < Q) (hz : 0 < z)
    (hT : 0 < T) :
    (-(P / L)) * (z * (3 * (L / (P * n)) ^ 3 - 2 * (L / (P * n))) + T * (L / (P * n))) + Q / L * (z * (3 * (L / (Q * n)) ^ 3 - 2 * (L / (Q * n))) + T * (L / (Q * n))) = 3 * z * L ^ 2 / n ^ 3 * (1 / Q ^ 2 - 1 / P ^ 2) := by
  field_simp
  ring

/-- The coma shift −(z/n)(3ρ² − 2) at ρ = 1/3 exceeds its value at ρ = 1 by 8z/(3n). These two values of ρ are the ends of the three-beam range for equal lines and spaces. -/
theorem coma_shift_difference_across_three_beam_range (n z : ℝ) (hn : 0 < n) (hz : 0 < z) :
    (-(z / n)) * (3 * (1 / 3) ^ 2 - 2) - (-(z / n)) * (3 * 1 ^ 2 - 2) = 8 * z / (3 * n) := by
  ring

/-- The mean of the coma shifts of the first-order fringe, −(z/n)(3r² − 2), and of the third-order fringe, −(z/n)(3(3r)² − 2), is −(z/n)(15r² − 2). -/
theorem mean_of_first_and_third_order_fringe_shifts (n z r : ℝ) (hn : 0 < n) (hz : 0 < z) (hr : 0 < r) :
    ((-(z / n)) * (3 * r ^ 2 - 2) + (-(z / n)) * (3 * (3 * r) ^ 2 - 2)) / 2 = (-(z / n)) * (15 * r ^ 2 - 2) := by
  ring

end PitchDependentImageShiftAndTarget
